import Mathlib

/-!
# Trench depth against cycle number in time-multiplexed silicon etching

A silicon trench of width ws is etched in Nn cycles. One neutral species enters with one-way flux G0, diffuses steadily (diffusivity gs·ws·mean speed), is returned by the walls and consumed at the floor with probability sr. The etch rate falls with depth z as 1/(1 + z/Ls), halving at the depth Ls = 4·gs·ws/sr. ps is the depth per cycle at the initial rate, proportional to sr·G0, and Zs = Nn·ps, treated as continuous, is the depth that rate would give. The theorems take the depth zf = Ls(√(1 + 2Zs/Ls) − 1) as given; uf = zf/Ls and mf = 1/2 + 1/(2(1 + uf)). ys is a cycle's starting depth, dl the gain computed from the rate there. The factor x scales sr. zm is the silicon depth under a mask of thickness hs; Ls and Zs keep their unmasked values.
-/

open Real

namespace TrenchDepthAgainstCycleNumberIn

/-- For Zs > 0, the derivative of the depth zf with respect to Zs is 1/(1 + zf/Ls), the etch rate relative to its initial value. -/
theorem depth_formula_satisfies_rate_law (Ls Zs zf : ℝ) (hLs : 0 < Ls) (hZs : 0 < Zs) (hne : 1 + zf / Ls ≠ 0)
    (ezf : zf = Ls * (√(1 + 2 * Zs / Ls) - 1)) :
    deriv (fun Zs ↦ Ls * (√(1 + 2 * Zs / Ls) - 1)) Zs = 1 / (1 + zf / Ls) := by
  subst ezf
  have hder : HasDerivAt (fun Zs ↦ Ls * (√(1 + 2 * Zs / Ls) - 1)) _ Zs :=
    ((((((hasDerivAt_id' _).const_mul 2).div_const Ls).const_add 1).sqrt (by positivity)).sub_const 1).const_mul Ls
  rw [hder.deriv]
  grind

/-- A step dl = ps/(1 + ys/Ls), computed from the rate at the starting depth ys, increases F(z) = z + z²/(2Ls) by ps + dl²/(2Ls). -/
theorem starting_depth_step_has_quadratic_excess (Ls ps ys dl : ℝ) (hLs : 0 < Ls) (hps : 0 < ps) (hys : 0 < ys)
    (edl : dl = ps / (1 + ys / Ls)) :
    ys + dl + (ys + dl) ^ 2 / (2 * Ls) - ys - ys ^ 2 / (2 * Ls) = ps + dl ^ 2 / (2 * Ls) := by
  subst edl
  field_simp
  ring

/-- At Zs = 0, the derivative of the depth with respect to Zs is 1. -/
theorem initial_slope_of_depth_is_one (Ls : ℝ) (hLs : 0 < Ls) :
    deriv (fun Zs ↦ Ls * (√(1 + 2 * Zs / Ls) - 1)) 0 = 1 := by
  have hder : HasDerivAt (fun Zs ↦ Ls * (√(1 + 2 * Zs / Ls) - 1)) _ 0 :=
    ((((((hasDerivAt_id' _).const_mul 2).div_const Ls).const_add 1).sqrt (by positivity)).sub_const 1).const_mul Ls
  rw [hder.deriv]
  grind

/-- Twice the product of Ls = 4·gs·ws/sr, sr·G0 and Nn equals 8·gs·ws·G0·Nn, which does not contain the reaction probability sr. This product is the square of the square-root-law depth √(2·Ls·Zs), apart from the constant factor ps/(sr·G0). -/
theorem reaction_probability_cancels_in_square_root_law (G0 Nn gs ws sr : ℝ) (hG0 : 0 < G0) (hNn : 0 < Nn) (hgs : 0 < gs) (hws : 0 < ws)
    (hsr : 0 < sr) :
    2 * (4 * gs * ws / sr) * (sr * G0) * Nn = 8 * gs * ws * G0 * Nn := by
  field_simp
  ring

/-- The logarithmic derivative of the depth with respect to Zs, (Zs/zf)·dzf/dZs, equals mf = 1/2 + 1/(2(1 + uf)). -/
theorem local_growth_exponent_of_depth (Ls Zs zf uf mf : ℝ) (hLs : 0 < Ls) (hZs : 0 < Zs) (hne : 2 * (1 + uf) ≠ 0)
    (hne1 : zf ≠ 0) (ezf : zf = Ls * (√(1 + 2 * Zs / Ls) - 1)) (euf : uf = zf / Ls)
    (emf : mf = 1 / 2 + 1 / (2 * (1 + uf))) :
    Zs * deriv (fun Zs ↦ Ls * (√(1 + 2 * Zs / Ls) - 1)) Zs / zf = mf := by
  subst emf euf ezf
  have hder : HasDerivAt (fun Zs ↦ Ls * (√(1 + 2 * Zs / Ls) - 1)) _ Zs :=
    ((((((hasDerivAt_id' _).const_mul 2).div_const Ls).const_add 1).sqrt (by positivity)).sub_const 1).const_mul Ls
  rw [hder.deriv]
  grind

/-- The growth exponent mf equals (1 + uf/2)/(1 + uf). -/
theorem growth_exponent_as_single_fraction (Ls Zs zf uf mf : ℝ) (hLs : 0 < Ls) (hZs : 0 < Zs) (hne : 2 * (1 + uf) ≠ 0)
    (hne1 : 1 + uf ≠ 0) (ezf : zf = Ls * (√(1 + 2 * Zs / Ls) - 1)) (euf : uf = zf / Ls)
    (emf : mf = 1 / 2 + 1 / (2 * (1 + uf))) :
    mf = (1 + uf / 2) / (1 + uf) := by
  subst emf euf ezf
  grind

/-- At Zs = 3Ls/2 the depth equals Ls, the depth at which the etch rate has halved. -/
theorem depth_reaches_half_rate_depth (Ls : ℝ) (hLs : 0 < Ls) :
    Ls * (√(1 + 2 * (3 * Ls / 2) / Ls) - 1) = Ls := by
  field_simp
  ring

/-- At Zs = 2Ls, where the linear law Zs meets the square-root law √(2·Ls·Zs), the depth is (√5 − 1)·Ls. -/
theorem depth_at_intersection_of_limiting_laws (Ls : ℝ) (hLs : 0 < Ls) :
    Ls * (√(1 + 2 * (2 * Ls) / Ls) - 1) = (√5 - 1) * Ls := by
  field_simp
  ring

/-- Scaling the reaction probability by x replaces Ls by Ls/x and Zs by x·Zs. The logarithmic derivative of the resulting depth with respect to x, at x = 1, is 2·mf − 1. -/
theorem depth_sensitivity_to_reaction_probability (Ls Zs zf uf mf : ℝ) (hLs : 0 < Ls) (hZs : 0 < Zs) (hne : 2 * (1 + uf) ≠ 0)
    (hne1 : Ls / 1 * (√(1 + 2 * 1 ^ 2 * Zs / Ls) - 1) ≠ 0)
    (ezf : zf = Ls * (√(1 + 2 * Zs / Ls) - 1)) (euf : uf = zf / Ls)
    (emf : mf = 1 / 2 + 1 / (2 * (1 + uf))) :
    1 * deriv (fun x ↦ Ls / x * (√(1 + 2 * x ^ 2 * Zs / Ls) - 1)) 1 / (Ls / 1 * (√(1 + 2 * 1 ^ 2 * Zs / Ls) - 1)) = 2 * mf - 1 := by
  subst emf euf ezf
  have hder : HasDerivAt (fun x ↦ Ls / x * (√(1 + 2 * x ^ 2 * Zs / Ls) - 1)) _ 1 :=
    ((hasDerivAt_const _ Ls).fun_div (hasDerivAt_id' _) (by positivity)).fun_mul ((((((((hasDerivAt_id' _).fun_pow 2).const_mul 2).mul_const Zs).div_const Ls).const_add 1).sqrt (by positivity)).sub_const 1)
  rw [hder.deriv]
  grind

/-- Under a mask of thickness hs, the silicon depth zm = √((Ls + hs)² + 2·Ls·Zs) − (Ls + hs) has the derivative 1/(1 + (hs + zm)/Ls) with respect to Zs, for Zs > 0. -/
theorem masked_depth_formula_satisfies_rate_law (Ls Zs hs zm : ℝ) (hLs : 0 < Ls) (hZs : 0 < Zs) (hhs : 0 < hs)
    (hne : 1 + (hs + zm) / Ls ≠ 0) (ezm : zm = √((Ls + hs) ^ 2 + 2 * Ls * Zs) - (Ls + hs)) :
    deriv (fun Zs ↦ √((Ls + hs) ^ 2 + 2 * Ls * Zs) - (Ls + hs)) Zs = 1 / (1 + (hs + zm) / Ls) := by
  subst ezm
  have hder : HasDerivAt (fun Zs ↦ √((Ls + hs) ^ 2 + 2 * Ls * Zs) - (Ls + hs)) _ Zs :=
    ((((hasDerivAt_id' _).const_mul (2 * Ls)).const_add ((Ls + hs) ^ 2)).sqrt (by positivity)).sub_const (Ls + hs)
  rw [hder.deriv]
  grind

end TrenchDepthAgainstCycleNumberIn
